import Mathlib

/-!
# Depletion charge and field with incompletely ionised acceptors

A uniformly doped p-type semiconductor in thermal equilibrium has its bands bent down at a contact. The acceptor level keeps a fixed height above the valence band edge, holes follow Boltzmann statistics, and electrons and other dopants or traps are neglected. The bulk is neutral and field-free.

v is the downward band bending divided by kT, and a is the ratio of neutral to ionised acceptors in the bulk. chg is the density of ionised acceptors minus that of holes, divided by the total acceptor density N_A.

With the field E and the permittivity ε, the scaled field energy density εE²/(2kTN_A) is ln((exp(v) + a)/(1 + a)) − (1 − exp(−v))/(1 + a). For large v it approaches v minus the offset ln(1 + a) + 1/(1 + a).
-/

open Real

namespace DepletionChargeAndFieldWithIncompletely

/-- The difference between the ionised acceptor and hole densities, in units of the total acceptor density, equals a single fraction with the factor 1 − exp(−v) in its numerator. -/
theorem depletion_charge_eq_single_fraction (v a chg : ℝ) (hv : 0 < v) (ha : 0 < a)
    (echg : chg = 1 / (1 + a * exp (-v)) - exp (-v) / (1 + a)) :
    chg = (1 - exp (-v)) * (1 + a + a * exp (-v)) / ((1 + a) * (1 + a * exp (-v))) := by
  subst echg
  field_simp
  ring

/-- The derivative of the expression for the scaled field energy density with respect to the band bending v is the scaled depletion charge chg. -/
theorem deriv_scaled_field_energy_eq_depletion_charge (v a chg : ℝ) (hv : 0 < v) (ha : 0 < a)
    (echg : chg = 1 / (1 + a * exp (-v)) - exp (-v) / (1 + a)) :
    deriv (fun v ↦ log ((exp v + a) / (1 + a)) - (1 - exp (-v)) / (1 + a)) v = chg := by
  subst echg
  have hder : HasDerivAt (fun v ↦ log ((exp v + a) / (1 + a)) - (1 - exp (-v)) / (1 + a)) _ v :=
    ((((hasDerivAt_id' _).exp.add_const a).div_const (1 + a)).log (by positivity)).fun_sub (((hasDerivAt_id' _).fun_neg.exp.const_sub 1).div_const (1 + a))
  rw [hder.deriv]
  simp only [Real.exp_add, Real.exp_sub, Real.exp_neg]
  field_simp

/-- The derivative of the band-bending offset ln(1 + a) + 1/(1 + a) with respect to the bulk ratio a of neutral to ionised acceptors is a/(1 + a)². -/
theorem deriv_band_bending_offset (a : ℝ) (ha : 0 < a) :
    deriv (fun a ↦ log (1 + a) + 1 / (1 + a)) a = a / (1 + a) ^ 2 := by
  have hder : HasDerivAt (fun a ↦ log (1 + a) + 1 / (1 + a)) _ a :=
    (((hasDerivAt_id' _).const_add 1).log (by positivity)).fun_add ((hasDerivAt_const _ 1).fun_div ((hasDerivAt_id' _).const_add 1) (by positivity))
  rw [hder.deriv]
  field_simp
  ring

end DepletionChargeAndFieldWithIncompletely
